import Mathlib

/-!
# Extinction ratio and average power in on-off keying

An optical receiver distinguishes ones from zeros, which are equally probable and sent as rectangular pulses filling the bit slot. Its Gaussian noise is the same for both levels. The mean detector currents are u0 for a zero and u1 for a one, and d is the decision threshold for the current. The extinction ratio rr is the optical power of a one divided by that of a zero, with rr > 1. The average optical power is pbar, and gap is the power of a one minus the power of a zero. A fixed bit-error rate at the best threshold fixes gap, whatever the extinction ratio. The required average power is then gap/2 for infinite extinction and (gap/2)·(rr + 1)/(rr − 1) for finite extinction.
-/

open Real

namespace ExtinctionRatioAndAveragePowerIn

/-- The squared distance of the threshold from the zero-level current, minus its squared distance from the one-level current, equals the current difference between the levels times twice the threshold's offset from their midpoint. -/
theorem threshold_sq_distance_difference_factorization (d u0 u1 : ℝ) :
    (d - u0) ^ 2 - (u1 - d) ^ 2 = (u1 - u0) * (2 * d - u0 - u1) := by
  ring

/-- Subtracting the power of a zero from the power of a one, both written in terms of the average power and the extinction ratio r, gives twice the average power times (r − 1)/(r + 1). -/
theorem level_difference_from_average_power (rr pbar : ℝ) (hrr : 0 < rr) (hpbar : 0 < pbar) :
    2 * rr * pbar / (rr + 1) - 2 * pbar / (rr + 1) = 2 * pbar * (rr - 1) / (rr + 1) := by
  ring

/-- The additional average power required at finite extinction ratio r, compared with infinite extinction, equals the power difference between the levels divided by r − 1. -/
theorem extra_average_power_eq_level_difference_div (rr gap : ℝ) (hrr : 0 < rr) (hgap : 0 < gap) (hne : rr - 1 ≠ 0) :
    gap / 2 * ((rr + 1) / (rr - 1) - 1) = gap / (rr - 1) := by
  field_simp
  ring

end ExtinctionRatioAndAveragePowerIn
